import Mathlib

/-!
# Pseudopotential excitation-energy errors and a frozen-core model of magnesium

A pseudopotential matches all-electron eigenvalues at a reference occupation. Its excitation-energy error D (pseudopotential minus all-electron) is Hs·x²/2+Ts·x³/6 to third order in the occupation change x; Hs is the hardness error, Ts its occupation derivative. Two targets lie at x=moff±dd/2. In the midway theorem, Cs is the hardness error, tt the target separation, ww the x where quadratic and cubic terms coincide.

In a magnesium model, nn=2,1,0 is the 3s occupation of Mg, Mg⁺, Mg²⁺, nr the reference, and xx or tt is nn−nr. The bare core, dilated by 1+qq, has kinetic energy kk/(2(1+qq)²) and potential energy −kk/(1+qq). The valence density over the core is proportional to u(nn)=nn+LL·nn(2−nn)/2, with contraction parameter LL>0; uu=u(nn), ur=u(nr), sl=1+LL(1−nr). The frozen-core error at leading order in the core–valence coupling is taken as given: D=Cs(uu−ur)²/2, with energy scale Cs>0.
-/

open Real

namespace PseudopotentialExcitationEnergyErrorsAndA

/-- With the error kept to third order, the error in the energy difference between targets at moff ± dd/2 is Hs·moff·dd + Ts·(moff²·dd/2 + dd³/24). -/
theorem two_target_error_difference_to_third_order (moff dd Hs Ts : ℝ) :
    Hs * (moff + dd / 2) ^ 2 / 2 + Ts * (moff + dd / 2) ^ 3 / 6 - (Hs * (moff - dd / 2) ^ 2 / 2 + Ts * (moff - dd / 2) ^ 3 / 6) = Hs * moff * dd + Ts * (moff ^ 2 * dd / 2 + dd ^ 3 / 24) := by
  ring

/-- For a reference midway between targets a distance tt apart, with hardness error Cs and its occupation derivative 3·Cs/ww, the third-order error in their energy difference is Cs·tt·tt²/(8·ww). This is the hardness error times the separation times an offset of tt²/(8·ww). -/
theorem midway_remainder_equals_offset_term (tt Cs ww : ℝ) (htt : 0 < tt) (hCs : 0 < Cs) (hww : 0 < ww) :
    Cs * (tt / 2) ^ 2 / 2 + 3 * Cs / ww * (tt / 2) ^ 3 / 6 - (Cs * ((-tt) / 2) ^ 2 / 2 + 3 * Cs / ww * ((-tt) / 2) ^ 3 / 6) = Cs * tt * tt ^ 2 / (8 * ww) := by
  ring

/-- For qq > 0, the kinetic and potential energies of the dilated bare core add up to the constant −kk/2 plus the dilation energy kk·qq²/(2(1+qq)²). -/
theorem bare_core_energy_under_dilation (kk qq : ℝ) (hkk : 0 < kk) (hqq : 0 < qq) :
    kk / (2 * (1 + qq) ^ 2) - kk / (1 + qq) = kk * qq ^ 2 / (2 * (1 + qq) ^ 2) - kk / 2 := by
  field_simp
  ring

/-- The derivative of the valence density factor u with respect to the 3s occupation, at the reference nr, is sl = 1 + LL(1−nr). -/
theorem valence_density_slope_at_reference (nr LL sl : ℝ) (hLL : 0 < LL) (esl : sl = 1 + LL * (1 - nr)) :
    deriv (fun nn ↦ nn + LL * nn * (2 - nn) / 2) nr = sl := by
  subst esl
  have hder : HasDerivAt (fun nn ↦ nn + LL * nn * (2 - nn) / 2) _ nr :=
    (hasDerivAt_id' _).fun_add ((((hasDerivAt_id' _).const_mul LL).fun_mul ((hasDerivAt_id' _).const_sub 2)).div_const 2)
  rw [hder.deriv]
  ring

/-- At occupation nr + xx, the leading-order frozen-core error equals (Cs/2)(sl²·xx² − sl·LL·xx³ + LL²·xx⁴/4). -/
theorem frozen_core_error_is_quartic_in_occupation_change (xx nr LL Cs sl : ℝ) (hLL : 0 < LL) (hCs : 0 < Cs) (esl : sl = 1 + LL * (1 - nr)) :
    Cs * (nr + xx + LL * (nr + xx) * (2 - (nr + xx)) / 2 - (nr + LL * nr * (2 - nr) / 2)) ^ 2 / 2 = Cs / 2 * (sl ^ 2 * xx ^ 2 - sl * LL * xx ^ 3 + LL ^ 2 * xx ^ 4 / 4) := by
  subst esl
  ring

/-- The derivative of the leading-order frozen-core error with respect to the occupation nn, which is the eigenvalue error, equals Cs·(uu−ur)·u′(nn). -/
theorem frozen_core_error_occupation_derivative (nn nr LL Cs ur uu : ℝ) (hLL : 0 < LL) (hCs : 0 < Cs)
    (eur : ur = nr + LL * nr * (2 - nr) / 2) (euu : uu = nn + LL * nn * (2 - nn) / 2) :
    deriv (fun nn ↦ Cs * (nn + LL * nn * (2 - nn) / 2 - (nr + LL * nr * (2 - nr) / 2)) ^ 2 / 2) nn = Cs * (uu - ur) * deriv (fun nn ↦ nn + LL * nn * (2 - nn) / 2) nn := by
  subst euu eur
  have hder1 : HasDerivAt (fun nn ↦ Cs * (nn + LL * nn * (2 - nn) / 2 - (nr + LL * nr * (2 - nr) / 2)) ^ 2 / 2) _ nn :=
    (((((hasDerivAt_id' _).fun_add ((((hasDerivAt_id' _).const_mul LL).fun_mul ((hasDerivAt_id' _).const_sub 2)).div_const 2)).sub_const (nr + LL * nr * (2 - nr) / 2)).fun_pow 2).const_mul Cs).div_const 2
  have hder2 : HasDerivAt (fun nn ↦ nn + LL * nn * (2 - nn) / 2) _ nn :=
    (hasDerivAt_id' _).fun_add ((((hasDerivAt_id' _).const_mul LL).fun_mul ((hasDerivAt_id' _).const_sub 2)).div_const 2)
  rw [hder1.deriv, hder2.deriv]
  ring

/-- For an occupation change tt > 0, the leading-order frozen-core error divided by its quartic term Cs·LL²·tt⁴/8 equals 1 − 4·sl/(LL·tt) + 4·sl²/(LL·tt)². -/
theorem frozen_core_error_relative_to_quartic_term (nr tt LL Cs sl : ℝ) (htt : 0 < tt) (hLL : 0 < LL) (hCs : 0 < Cs)
    (esl : sl = 1 + LL * (1 - nr)) :
    Cs * (nr + tt + LL * (nr + tt) * (2 - (nr + tt)) / 2 - (nr + LL * nr * (2 - nr) / 2)) ^ 2 / 2 / (Cs * LL ^ 2 * tt ^ 4 / 8) = 1 - 4 * sl / (LL * tt) + 4 * sl ^ 2 / (LL * tt) ^ 2 := by
  subst esl
  field_simp
  ring

/-- With neutral Mg as the reference, the leading-order error in the double ionisation energy Mg → Mg²⁺ is 2·Cs, whatever the contraction parameter LL. -/
theorem double_ionisation_error_neutral_reference (LL Cs : ℝ) (hLL : 0 < LL) (hCs : 0 < Cs) :
    Cs * (0 + LL * 0 * (2 - 0) / 2 - (2 + LL * 2 * (2 - 2) / 2)) ^ 2 / 2 - Cs * (2 + LL * 2 * (2 - 2) / 2 - (2 + LL * 2 * (2 - 2) / 2)) ^ 2 / 2 = 2 * Cs := by
  ring

/-- With Mg⁺ as the reference, the leading-order error in the double ionisation energy Mg → Mg²⁺ is Cs·LL. -/
theorem double_ionisation_error_cation_reference (LL Cs : ℝ) (hLL : 0 < LL) (hCs : 0 < Cs) :
    Cs * (0 + LL * 0 * (2 - 0) / 2 - (1 + LL * 1 * (2 - 1) / 2)) ^ 2 / 2 - Cs * (2 + LL * 2 * (2 - 2) / 2 - (1 + LL * 1 * (2 - 1) / 2)) ^ 2 / 2 = Cs * LL := by
  ring

/-- The leading-order error at Mg⁺ with the neutral reference equals that at neutral Mg with the Mg⁺ reference. The error in the first ionisation energy thus has the same magnitude for both references. -/
theorem first_ionisation_error_same_magnitude_for_both_references (LL Cs : ℝ) (hLL : 0 < LL) (hCs : 0 < Cs) :
    Cs * (1 + LL * 1 * (2 - 1) / 2 - (2 + LL * 2 * (2 - 2) / 2)) ^ 2 / 2 = Cs * (2 + LL * 2 * (2 - 2) / 2 - (1 + LL * 1 * (2 - 1) / 2)) ^ 2 / 2 := by
  ring

end PseudopotentialExcitationEnergyErrorsAndA
